import Mathlib

/-!
# Algebraic forms of the damped-oscillator line shape for Si–H infrared absorption

Si–H (or Si–D) bonds in a film are modelled as independent, randomly oriented, damped harmonic oscillators whose dipole is linear in the stretch, in a background of real, constant refractive index n. For one species, with fields varying as exp(−iωt), the relative permittivity is ε = n² + Ω²/(ω₀² − ω² − iγω), where Ω² is the oscillator strength. Its imaginary part is ε₂ = Ω²γω/((ω₀² − ω²)² + γ²ω²). The theorems are algebraic steps that prepare the integrals of ωε₂ and of ε₂ over frequency.

In the theorems, x is the angular frequency ω of the field, y is its square ω², z is the damping rate γ, and b is the angular resonance frequency ω₀. All four are taken to be positive.
-/

open Real

namespace AlgebraicFormsOfTheDampedOscillator

/-- For positive ω, γ and ω₀ and nonzero denominators, the line shape ωε₂/Ω² = γω²/((ω₀² − ω²)² + γ²ω²) equals the Lorentzian γ/(u² + γ²) in the variable u = ω − ω₀²/ω. -/
theorem absorption_line_shape_eq_lorentzian_in_detuning (x z b : ℝ) (hx : 0 < x) (hz : 0 < z) (hb : 0 < b)
    (hne : (b ^ 2 - x ^ 2) ^ 2 + z ^ 2 * x ^ 2 ≠ 0) (hne1 : (x - b ^ 2 / x) ^ 2 + z ^ 2 ≠ 0) :
    z * x ^ 2 / ((b ^ 2 - x ^ 2) ^ 2 + z ^ 2 * x ^ 2) = z / ((x - b ^ 2 / x) ^ 2 + z ^ 2) := by
  field_simp
  ring

/-- Completing the square in y = ω², the denominator (ω₀² − y)² + γ²y of ε₂ equals (y − ω₀² + γ²/2)² + γ²ω₀²(1 − g²), where g = γ/(2ω₀). -/
theorem line_shape_denominator_completed_square (y z b : ℝ) (hy : 0 < y) (hz : 0 < z) (hb : 0 < b) :
    (b ^ 2 - y) ^ 2 + z ^ 2 * y = (y - b ^ 2 + z ^ 2 / 2) ^ 2 + z ^ 2 * b ^ 2 * (1 - (z / (2 * b)) ^ 2) := by
  field_simp
  ring

end AlgebraicFormsOfTheDampedOscillator
